import Mathlib

/-!
# Multiple-reflection bias in differential infrared absorption

A crystal plate of thickness d, with lattice absorption coefficient α_L and impurity absorption coefficient α_i, is compared with an impurity-free reference of equal thickness. Both are uniform, plane-parallel, non-scattering and lit at normal incidence in vacuum. Every surface has intensity reflectance r, and the intensities of all transmitted beams add.

Write x = α_i·d and y = α_L·d. Then u = y + ln(1/r) is the reference's loss per crossing, and q = r²·exp(−2y) = exp(−2u) is the intensity fraction surviving a round trip in it. With transmittances T (sample) and T_ref (reference), the measured absorbance is A = ln(T_ref/T) = ln(sinh(u + x)/sinh u). The bias factor B = A/x is the ratio of apparent to true impurity absorption. For weak bands, B = B₀ − 2q·x/(1 − q)² + O(x²), with B₀ = (1 + q)/(1 − q).
-/

open Real

namespace MultipleReflectionBiasInDifferentialInfrared

/-- For x > 0 and u > 0, the derivative of the measured absorbance A = ln(sinh(u + x)/sinh u) with respect to the true impurity absorbance x, at fixed u, is coth(u + x). -/
theorem deriv_measured_absorbance_eq_coth (x u : ℝ) (hx : 0 < x) (hu : 0 < u) :
    deriv (fun x ↦ log (sinh (u + x) / sinh u)) x = 1 / tanh (u + x) := by
  have hder : HasDerivAt (fun x ↦ log (sinh (u + x) / sinh u)) _ x :=
    (((hasDerivAt_id' _).const_add u).sinh.div_const (sinh u)).log (by positivity)
  rw [hder.deriv]
  rw [Real.tanh_eq_sinh_div_cosh]
  field_simp

/-- For q > 0 and q ≠ 1, the magnitude 2q/(1 − q)² of the coefficient of x in the weak-band expansion of B, divided by the excess bias B₀ − 1, equals 1/(1 − q). -/
theorem weak_band_slope_magnitude_over_excess_bias (q : ℝ) (hq : 0 < q) (hne : (1 + q) / (1 - q) - 1 ≠ 0) (hne1 : (1 - q) ^ 2 ≠ 0)
    (hne2 : 1 - q ≠ 0) :
    2 * q / (1 - q) ^ 2 / ((1 + q) / (1 - q) - 1) = 1 / (1 - q) := by
  grind

/-- At fixed reflectance r > 0 with r ≠ 1, the derivative of the weak-band bias B₀ = (1 + r²·exp(−2y))/(1 − r²·exp(−2y)) with respect to the lattice absorbance y is −4r²/(1 − r²)² at y = 0. -/
theorem deriv_weak_band_bias_at_zero_lattice_absorbance (r : ℝ) (hr : 0 < r) (hne : 1 - r ^ 2 * exp ((-2) * 0) ≠ 0) (hne1 : (1 - r ^ 2) ^ 2 ≠ 0) :
    deriv (fun y ↦ (1 + r ^ 2 * exp ((-2) * y)) / (1 - r ^ 2 * exp ((-2) * y))) 0 = (-4) * r ^ 2 / (1 - r ^ 2) ^ 2 := by
  have hder : HasDerivAt (fun y ↦ (1 + r ^ 2 * exp ((-2) * y)) / (1 - r ^ 2 * exp ((-2) * y))) _ 0 :=
    ((((hasDerivAt_id' _).const_mul (-2)).exp.const_mul (r ^ 2)).const_add 1).fun_div ((((hasDerivAt_id' _).const_mul (-2)).exp.const_mul (r ^ 2)).const_sub 1) (by positivity)
  rw [hder.deriv]
  simp
  ring

end MultipleReflectionBiasInDifferentialInfrared
